import Mathlib

/-!
# Added ionic mass in Car–Parrinello dynamics: a harmonic model ion and the temperature reading

In Car–Parrinello dynamics, orbitals with a fictitious mass add inertia to the ions. Atomic units are used.

First, an ion of mass Mi on a spring of constant k binds nn doubly occupied orbitals in a harmonic well with level spacing g; m is the fictitious mass and w the angular frequency of the motion. The linearised equations of motion give k = Mi·w² − 2·nn·g² + 4g²·S·2g²/(2g − m·w²). Here S, the sum of squared matrix elements of x between occupied and empty orbitals, equals nn/(2g) by the Thomas–Reiche–Kuhn sum rule.

Second, in a rigid-ion model of molten NaCl, only the chloride ions (half of all ions, bare mass Mi) carry an added mass, now denoted m. Equipartition gives T/T_read = 2/(1 + Mi/(Mi + m)), where T is the true temperature and T_read the kinetic temperature computed with bare masses.
-/

open Real

namespace AddedIonicMassInCarParrinello

/-- For positive parameters and away from the orbital resonance m·w² = 2g, the linearised expression for the spring constant equals w² times an effective mass: the bare mass Mi plus the added mass nn·m·g/(1 − m·w²/(2g)). -/
theorem spring_constant_eq_frequency_sq_mul_effective_mass (g m w Mi nn : ℝ) (hg : 0 < g) (hm : 0 < m) (hw : 0 < w) (hMi : 0 < Mi) (hnn : 0 < nn)
    (hne : 2 * g - m * w ^ 2 ≠ 0) (hne1 : 1 - m * w ^ 2 / (2 * g) ≠ 0) :
    Mi * w ^ 2 - 2 * nn * g ^ 2 + 4 * g ^ 2 * (nn / (2 * g)) * 2 * g ^ 2 / (2 * g - m * w ^ 2) = w ^ 2 * (Mi + nn * m * g / (1 - m * w ^ 2 / (2 * g))) := by
  grind

/-- The derivative of the temperature ratio T/T_read = 2/(1 + Mi/(Mi + m)) with respect to the added chloride mass m is 1/(2·Mi) at m = 0. -/
theorem temperature_ratio_slope_at_zero_added_mass (Mi : ℝ) (hMi : 0 < Mi) (hne : 1 + Mi / (Mi + 0) ≠ 0) (hne1 : Mi + 0 ≠ 0) :
    deriv (fun m ↦ 2 / (1 + Mi / (Mi + m))) 0 = 1 / (2 * Mi) := by
  have hder : HasDerivAt (fun m ↦ 2 / (1 + Mi / (Mi + m))) _ 0 :=
    (hasDerivAt_const _ 2).fun_div (((hasDerivAt_const _ Mi).fun_div ((hasDerivAt_id' _).const_add Mi) (by positivity)).const_add 1) (by positivity)
  rw [hder.deriv]
  field_simp
  ring

end AddedIonicMassInCarParrinello
